import Mathlib

/-!
# Dispersion energy lost by a finite cutoff above a surface

An atom sits at height z above the flat boundary of a half-space filled uniformly with n atoms per unit volume. Each pair at distance r has the energy −C6/r⁶, with C6 > 0, and pair energies add. A sharp cutoff at the distance rc > z omits all pairs with r > rc.

Integration over the solid gives the full energy −π·n·C6/(6z³) and the omitted energy −2π·n·C6·[1/(3rc³) − z/(4rc⁴)], which are taken as given here. The vertical force is minus the derivative of the energy with respect to z, at fixed rc. With s = z/rc, the omitted share is 4s³ − 3s⁴ for the energy and s⁴ for the force. The leading term of the energy share for large rc is 4s³.
-/

open Real

namespace DispersionEnergyLostByAFinite

/-- Subtracting the omitted energy from the full dispersion energy leaves −π·n·C6·[1/(6z³) − 2/(3rc³) + z/(2rc⁴)], the energy kept within the cutoff. -/
theorem full_energy_sub_omitted_energy_eq_kept_energy (z n C6 rc : ℝ) (hz : 0 < z) (hn : 0 < n) (hC6 : 0 < C6) (hrc : 0 < rc) :
    (-π) * n * C6 / (6 * z ^ 3) + 2 * π * n * C6 * (1 / (3 * rc ^ 3) - z / (4 * rc ^ 4)) = (-π) * n * C6 * (1 / (6 * z ^ 3) - 2 / (3 * rc ^ 3) + z / (2 * rc ^ 4)) := by
  ring

/-- The lost fraction of the energy, 12z³·[1/(3rc³) − z/(4rc⁴)], equals 4s³ − 3s⁴ with s = z/rc. -/
theorem lost_energy_fraction_in_terms_of_height_over_cutoff (z rc : ℝ) (hz : 0 < z) (hrc : 0 < rc) :
    12 * z ^ 3 * (1 / (3 * rc ^ 3) - z / (4 * rc ^ 4)) = 4 * (z / rc) ^ 3 - 3 * (z / rc) ^ 4 := by
  ring

/-- The leading term 4s³ differs from the lost energy fraction 4s³ − 3s⁴ by the relative amount 3s/(4 − 3s), provided the denominators are not zero. -/
theorem relative_excess_of_leading_term (s : ℝ) (hs : 0 < s) (hne : 4 * s ^ 3 - 3 * s ^ 4 ≠ 0) (hne1 : 4 - 3 * s ≠ 0) :
    (4 * s ^ 3 - (4 * s ^ 3 - 3 * s ^ 4)) / (4 * s ^ 3 - 3 * s ^ 4) = 3 * s / (4 - 3 * s) := by
  field_simp
  ring

/-- Minus the derivative of the full dispersion energy with respect to the height z is the vertical force −π·n·C6/(2z⁴). -/
theorem full_force_from_full_energy (z n C6 : ℝ) (hz : 0 < z) (hn : 0 < n) (hC6 : 0 < C6) :
    -deriv (fun z ↦ (-π) * n * C6 / (6 * z ^ 3)) z = (-π) * n * C6 / (2 * z ^ 4) := by
  have hder : HasDerivAt (fun z ↦ (-π) * n * C6 / (6 * z ^ 3)) _ z :=
    (hasDerivAt_const _ ((-π) * n * C6)).fun_div (((hasDerivAt_id' _).fun_pow 3).const_mul 6) (by positivity)
  rw [hder.deriv]
  field_simp
  ring

/-- The lost fraction of the energy minus the lost fraction of the force is 4s³(1 − s). -/
theorem lost_energy_fraction_sub_lost_force_fraction (s : ℝ) (hs : 0 < s) :
    4 * s ^ 3 - 3 * s ^ 4 - s ^ 4 = 4 * s ^ 3 * (1 - s) := by
  ring

end DispersionEnergyLostByAFinite
